import Mathlib

/-!
# Nucleation barriers of A- and B-type disilicide discs on Si(111)

A thin reacting layer on Si(111) transforms into an epitaxial disilicide. A nucleus is a circular disc of radius r and fixed thickness t, either with the orientation of the substrate (A-type) or rotated by 180° about the surface normal (B-type). The transformation releases the free energy gv per volume of silicide, after subtraction of elastic energy, and the side wall costs the energy ge per area. The two flat faces add the energy s per area of disc, net of the parent-layer faces they replace; sA and sB are its values for the two types. Only this energy differs between A and B. The free energy of forming a disc is 2π·r·t·ge − π·r²·t·gv + π·r²·s. The critical radius is rc = t·ge/(t·gv − s), for t·gv > s. E denotes the barrier difference, A minus B, written with sA/t and sB/t.
-/

open Real

namespace NucleationBarriersOfAAndB

/-- The derivative of the disc's free energy of formation with respect to its radius r is zero at rc = t·ge/(t·gv − s). -/
theorem deriv_free_energy_eq_zero_at_critical_radius (t ge gv s rc : ℝ) (ht : 0 < t) (hge : 0 < ge) (hgv : 0 < gv) (hs : 0 < s)
    (hne : t * gv - s ≠ 0) (erc : rc = t * ge / (t * gv - s)) :
    deriv (fun r ↦ 2 * π * r * t * ge - π * r ^ 2 * t * gv + π * r ^ 2 * s) rc = 0 := by
  subst erc
  have hder : HasDerivAt (fun r ↦ 2 * π * r * t * ge - π * r ^ 2 * t * gv + π * r ^ 2 * s) _ (t * ge / (t * gv - s)) :=
    (((((hasDerivAt_id' _).const_mul (2 * π)).mul_const t).mul_const ge).fun_sub (((((hasDerivAt_id' _).fun_pow 2).const_mul π).mul_const t).mul_const gv)).fun_add ((((hasDerivAt_id' _).fun_pow 2).const_mul π).mul_const s)
  rw [hder.deriv]
  grind

/-- At the radius rc, the free energy of forming the disc equals π·t²·ge²/(t·gv − s). -/
theorem free_energy_at_critical_radius (t ge gv s rc : ℝ) (ht : 0 < t) (hge : 0 < ge) (hgv : 0 < gv) (hs : 0 < s)
    (hne : t * gv - s ≠ 0) (erc : rc = t * ge / (t * gv - s)) :
    2 * π * rc * t * ge - π * rc ^ 2 * t * gv + π * rc ^ 2 * s = π * t ^ 2 * ge ^ 2 / (t * gv - s) := by
  subst erc
  field_simp
  ring

/-- The A-type barrier π·t²·ge²/(t·gv − sA) minus the B-type barrier π·t²·ge²/(t·gv − sB) equals π·ge²·(sA − sB)/((gv − sA/t)·(gv − sB/t)). -/
theorem barrier_difference_between_orientations (t ge gv sA sB E : ℝ) (ht : 0 < t) (hge : 0 < ge) (hgv : 0 < gv) (hsA : 0 < sA)
    (hsB : 0 < sB) (hne : (gv - sA / t) * (gv - sB / t) ≠ 0) (hne1 : t * gv - sA ≠ 0)
    (hne2 : t * gv - sB ≠ 0)
    (eE : E = π * ge ^ 2 * (sA - sB) / ((gv - sA / t) * (gv - sB / t))) :
    π * t ^ 2 * ge ^ 2 / (t * gv - sA) - π * t ^ 2 * ge ^ 2 / (t * gv - sB) = E := by
  subst eE
  field_simp
  ring

end NucleationBarriersOfAAndB
